import Mathlib

/-!
# Nitrogen pressure beneath oxide growing on silicon nitride

A flat oxide film of thickness L grows on silicon nitride by Si₃N₄ + 3 O₂ → 3 SiO₂ + 2 N₂ at the oxide–nitride interface. O₂ diffuses in and N₂ diffuses out as dissolved molecules, in a quasi-steady state with Fick's and Henry's laws. Pressures at the interface are those of gas in equilibrium with the dissolved molecules.

fO and fN are the permeabilities of the oxide to O₂ and N₂ (diffusivity times Henry solubility constant), and rs = 2·fO/(3·fN). aO and aN are the partial pressures of O₂ and N₂ at the outer surface, and bO is the O₂ pressure at the interface. The N₂ pressure there is aN + rs·(aO − bO).

For the dependence on thickness, the interface reaction is irreversible and first order: the O₂ flux is kr·bO, with rate constant kr. The length ls is fO/kr.
-/

open Real

namespace NitrogenPressureBeneathOxideGrowingOn

/-- The total gas pressure at the interface minus that at the outer surface equals (rs − 1) times the drop in oxygen pressure across the oxide. -/
theorem total_pressure_difference_eq_ratio_sub_one_mul_oxygen_drop (fO fN aO aN bO rs : ℝ) (hfO : 0 < fO) (hfN : 0 < fN) (haO : 0 < aO) (haN : 0 < aN)
    (hbO : 0 < bO) (ers : rs = 2 * fO / (3 * fN)) :
    bO + aN + rs * (aO - bO) - aO - aN = (rs - 1) * (aO - bO) := by
  subst ers
  ring

/-- The derivative of the interface nitrogen pressure with respect to the oxide thickness L, at fixed outer pressures, permeabilities and rate constant, is rs·aO·ls/(L + ls)². -/
theorem deriv_interface_nitrogen_pressure_wrt_thickness (L fO fN kr aO aN ls rs : ℝ) (hL : 0 < L) (hfO : 0 < fO) (hfN : 0 < fN) (hkr : 0 < kr)
    (haO : 0 < aO) (haN : 0 < aN) (els : ls = fO / kr) (ers : rs = 2 * fO / (3 * fN)) :
    deriv (fun L ↦ aN + 2 * fO / (3 * fN) * aO * L / (L + fO / kr)) L = rs * aO * ls / (L + ls) ^ 2 := by
  subst ers els
  have hder : HasDerivAt (fun L ↦ aN + 2 * fO / (3 * fN) * aO * L / (L + fO / kr)) _ L :=
    (((hasDerivAt_id' _).const_mul (2 * fO / (3 * fN) * aO)).fun_div ((hasDerivAt_id' _).add_const (fO / kr)) (by positivity)).const_add aN
  rw [hder.deriv]
  ring

end NitrogenPressureBeneathOxideGrowingOn
